import Mathlib

/-!
# Rugh's temperature formula for a harmonic crystal with two or three modes

For a classical harmonic crystal with Hamiltonian H, Rugh's formula gives the inverse microcanonical temperature as the fixed-energy average of Φ = ∇·(∇H/|∇H|²). In phase-space coordinates where mode j has energy Eⱼ = ωⱼ(xⱼ²+yⱼ²)/2, Φ = (Σωⱼ)/S₁ − S₂/S₁², with S₁ = ΣωⱼEⱼ and S₂ = Σωⱼ²Eⱼ. The positive angular frequencies ωⱼ are w1, w2, w3.

Two equal atoms move along a line between fixed walls, joined by three springs of constant κ. Their mode amplitudes are a1 and a2, and their displacements are u₁ = (a1+a2)/√2 and u₂ = (a1−a2)/√2. For two modes, En is the total energy, sv the fraction of it in mode 1, and wsym = sv·w1 + (1−sv)·w2 the weighted frequency.

For three modes in a bath at temperature T, bb is 1/(k_B·T), tt is an auxiliary integration variable, and Psym = Πⱼ bb/(bb+tt·ωⱼ) is the canonical average of exp(−tt·S₁).
-/

open Real

namespace RughSTemperatureFormulaForA

/-- The potential energy of the two atoms divided by κ, [u₁² + (u₂ − u₁)² + u₂²]/2, equals (a1² + 3·a2²)/2 in the mode amplitudes. The two modes thus have stiffnesses κ and 3κ. -/
theorem two_atom_potential_in_normal_modes (a1 a2 : ℝ) :
    (((a1 + a2) / √2) ^ 2 + ((a1 - a2) / √2 - (a1 + a2) / √2) ^ 2 + ((a1 - a2) / √2) ^ 2) / 2 = (a1 ^ 2 + 3 * a2 ^ 2) / 2 := by
  field_simp
  rw [Real.sq_sqrt (by positivity)]
  ring

/-- For two modes, with S₁ = En·wsym and S₂ = En·(sv·w1² + (1 − sv)·w2²), Rugh's function Φ = (w1 + w2)/S₁ − S₂/S₁² reduces to w1·w2/(En·wsym²). -/
theorem two_mode_rugh_function_single_term (w1 w2 En sv wsym : ℝ) (hw1 : 0 < w1) (hw2 : 0 < w2) (hEn : 0 < En) (hsv : 0 < sv)
    (hne : En * wsym ≠ 0) (hne1 : (En * wsym) ^ 2 ≠ 0) (hne2 : En * wsym ^ 2 ≠ 0)
    (ewsym : wsym = sv * w1 + (1 - sv) * w2) :
    (w1 + w2) / (En * wsym) - En * (sv * w1 ^ 2 + (1 - sv) * w2 ^ 2) / (En * wsym) ^ 2 = w1 * w2 / (En * wsym ^ 2) := by
  subst ewsym
  field_simp
  ring

/-- The derivative of w1·sv/wsym with respect to the energy fraction sv, on which wsym also depends, is w1·w2/wsym². This is En times the two-mode value of Φ. -/
theorem two_mode_rugh_function_antiderivative (w1 w2 sv wsym : ℝ) (hw1 : 0 < w1) (hw2 : 0 < w2) (hsv : 0 < sv)
    (hne : sv * w1 + (1 - sv) * w2 ≠ 0) (hne1 : wsym ^ 2 ≠ 0)
    (ewsym : wsym = sv * w1 + (1 - sv) * w2) :
    deriv (fun sv ↦ w1 * sv / (sv * w1 + (1 - sv) * w2)) sv = w1 * w2 / wsym ^ 2 := by
  subst ewsym
  have hder : HasDerivAt (fun sv ↦ w1 * sv / (sv * w1 + (1 - sv) * w2)) _ sv :=
    ((hasDerivAt_id' _).const_mul w1).fun_div (((hasDerivAt_id' _).mul_const w1).fun_add (((hasDerivAt_id' _).const_sub 1).mul_const w2)) hne
  rw [hder.deriv]
  ring

/-- For three modes, Psym·Σⱼ[ωⱼ − tt·ωⱼ²/(bb + tt·ωⱼ)], the integrand over tt in the canonical average of Φ, equals −bb times the derivative of Psym with respect to tt. -/
theorem three_mode_canonical_integrand_is_total_derivative (w1 w2 w3 bb tt Psym : ℝ) (hw1 : 0 < w1) (hw2 : 0 < w2) (hw3 : 0 < w3) (hbb : 0 < bb)
    (htt : 0 < tt)
    (ePsym : Psym = bb ^ 3 / ((bb + tt * w1) * (bb + tt * w2) * (bb + tt * w3))) :
    Psym * (w1 + w2 + w3 - tt * w1 ^ 2 / (bb + tt * w1) - tt * w2 ^ 2 / (bb + tt * w2) - tt * w3 ^ 2 / (bb + tt * w3)) = (-bb) * deriv (fun tt ↦ bb ^ 3 / ((bb + tt * w1) * (bb + tt * w2) * (bb + tt * w3))) tt := by
  subst ePsym
  have hder : HasDerivAt (fun tt ↦ bb ^ 3 / ((bb + tt * w1) * (bb + tt * w2) * (bb + tt * w3))) _ tt :=
    (hasDerivAt_const _ (bb ^ 3)).fun_div (((((hasDerivAt_id' _).mul_const w1).const_add bb).fun_mul (((hasDerivAt_id' _).mul_const w2).const_add bb)).fun_mul (((hasDerivAt_id' _).mul_const w3).const_add bb)) (by positivity)
  rw [hder.deriv]
  field_simp
  ring

end RughSTemperatureFormulaForA
